import Mathlib

/-!
# Gold(I) disproportionation: standard state, ligand activity and film strain

Au(I) and Au(III) in ideal solution are in equilibrium with gold metal. Their concentrations obey c₃ = c₁³/c*², with c* = c°·exp(−Δ/Vₜ), standard concentration c°, Vₜ = RT/F and Δ = (3/2)(E°₁₀ − E°₃₀).

Standard state: p = E°₁₀/Vₜ (Au⁺/Au) and q = E°₃₀/Vₜ (Au³⁺/Au) are scaled standard potentials; k multiplies c°.

Ligand: u is the free activity of ligand L; p and q are the overall formation constants of AuL₂ and AuL₄. For total concentrations, c* becomes c*′ = c*(1+pu²)^(3/2)/(1+qu⁴)^(1/2).

Strain: a linearly elastic (111) gold film has equal in-plane strains u and normal strain y; p, q, k are the elastic constants C₁₁, C₁₂, C₄₄. On the cubic axes, diagonal strains are (2u+y)/3 and off-diagonal tensor strains are (y−u)/3. The elastic energy density w multiplies c* by exp(Vₘw/RT), where Vₘ is the molar volume.
-/

open Real

namespace GoldIDisproportionationStandardStateLigand

/-- Multiplying the standard concentration by k, with p shifted by ln k and q by (ln k)/3, leaves ln(c*/c°) at −3(p − q)/2, where c° is the original standard concentration. -/
theorem crossover_scale_independent_of_standard_concentration (p q k : ℝ) (hp : 0 < p) (hq : 0 < q) (hk : 0 < k) :
    log k - 3 * (p + log k - (q + log k / 3)) / 2 = (-3) * (p - q) / 2 := by
  ring

/-- The derivative of ln(c*′/c*) with respect to the logarithm of the ligand activity u is 3f₁ − 2f₃, where f₁ = pu²/(1 + pu²) and f₃ = qu⁴/(1 + qu⁴) are the bound fractions of Au(I) and Au(III). -/
theorem log_slope_of_crossover_scale_with_ligand_activity (u p q : ℝ) (hu : 0 < u) (hp : 0 < p) (hq : 0 < q) :
    u * deriv (fun u ↦ 3 / 2 * log (1 + p * u ^ 2) - 1 / 2 * log (1 + q * u ^ 4)) u = 3 * p * u ^ 2 / (1 + p * u ^ 2) - 2 * q * u ^ 4 / (1 + q * u ^ 4) := by
  have hder : HasDerivAt (fun u ↦ 3 / 2 * log (1 + p * u ^ 2) - 1 / 2 * log (1 + q * u ^ 4)) _ u :=
    ((((((hasDerivAt_id' _).fun_pow 2).const_mul p).const_add 1).log (by positivity)).const_mul (3 / 2)).fun_sub ((((((hasDerivAt_id' _).fun_pow 4).const_mul q).const_add 1).log (by positivity)).const_mul (1 / 2))
  rw [hder.deriv]
  ring

/-- For a (111) film with in-plane strain u > 0 and normal strain y, the elastic energy density written on the cubic axes equals (C₁₁ + 2C₁₂)(2u + y)²/6 + (2/3)C₄₄(y − u)². -/
theorem elastic_energy_density_of_111_film (u p q k y : ℝ) (hu : 0 < u) (hp : 0 < p) (hq : 0 < q) (hk : 0 < k) :
    3 / 2 * p * ((2 * u + y) / 3) ^ 2 + 3 * q * ((2 * u + y) / 3) ^ 2 + 6 * k * ((y - u) / 3) ^ 2 = (p + 2 * q) * (2 * u + y) ^ 2 / 6 + 2 / 3 * k * (y - u) ^ 2 := by
  ring

end GoldIDisproportionationStandardStateLigand
